import Mathlib

/-!
# Capture of dissolved nickel by spherical sinks in silicon

Nickel dissolved in silicon diffuses to dilute, equal spherical precipitates of fixed radius a, each coated with a nickel-rich phase. The concentration around each sphere is taken as quasi-steady. Concentrations are atoms per volume: ce is the solubility in equilibrium with the coating, cf the dissolved concentration far from the sphere, csurf that at its surface, and ci the uniform initial one. The diffusivity is dd, and r is the distance from the sphere's centre. Per unit area, the coating captures atoms at the rate kk·csurf and emits them at the rate kk·ce. For diffusion-limited capture, the surface concentration is ce. The number s is the elapsed time divided by the time constant of the exponential relaxation.
-/

open Real

namespace CaptureOfDissolvedNickelBySpherical

/-- With the surface concentration ce + (cf − ce)/(1 + kk·a/dd), the net capture by the sphere equals the supply by diffusion. Both flows are written divided by 4πa. -/
theorem surface_concentration_balances_capture_and_diffusion (a dd cf ce kk csurf : ℝ) (ha : 0 < a) (hdd : 0 < dd) (hcf : 0 < cf) (hce : 0 < ce)
    (hkk : 0 < kk) (ecsurf : csurf = ce + (cf - ce) / (1 + kk * a / dd)) :
    a * kk * (csurf - ce) = dd * (cf - csurf) := by
  subst ecsurf
  field_simp
  ring

/-- For the concentration profile ce + (cf − ce)(1 − a/r), the flow of nickel through a sphere of radius r towards the sink is 4π·dd·a·(cf − ce). -/
theorem diffusive_flow_into_sink_from_profile (r a dd cf ce : ℝ) (hr : 0 < r) (ha : 0 < a) (hdd : 0 < dd) (hcf : 0 < cf) (hce : 0 < ce) :
    4 * π * r ^ 2 * dd * deriv (fun r ↦ ce + (cf - ce) * (1 - a / r)) r = 4 * π * dd * a * (cf - ce) := by
  have hder : HasDerivAt (fun r ↦ ce + (cf - ce) * (1 - a / r)) _ r :=
    ((((hasDerivAt_const _ a).fun_div (hasDerivAt_id' _) (by positivity)).const_sub 1).const_mul (cf - ce)).const_add ce
  rw [hder.deriv]
  field_simp
  ring

/-- A dissolved concentration that relaxes exponentially from ci to the solubility differs by ce(1 − exp(−s)) from one that decays from ci to zero with the same time constant. -/
theorem difference_between_relaxation_to_solubility_and_to_zero (ce ci s : ℝ) (hce : 0 < ce) (hci : 0 < ci) (hs : 0 < s) :
    ce + (ci - ce) * exp (-s) - ci * exp (-s) = ce * (1 - exp (-s)) := by
  ring

end CaptureOfDissolvedNickelBySpherical
